import Mathlib

/-!
# Counting statistics of a voxel in three-dimensional SIMS

In secondary ion mass spectrometry (SIMS) a volume element, or voxel, is sputtered away and analyte ions are counted. Each of its Mx atomic sites independently holds an analyte atom with probability cc, the atomic fraction. Each analyte atom independently gives one count with probability et, the useful yield. There is no background. The analyte content is then binomial, with mean Mx·cc and variance Mx·cc·(1 − cc).

In the dilute limit et·cc ≪ 1, disjoint cells of the voxel give independent Poisson counts. For two cells, k and j are the recorded counts and bb·cc and uu·cc their means: bb and uu each equal useful yield × atomic density × that cell's volume. Up to terms independent of cc, the log-likelihood is k·log(bb·cc) − bb·cc + j·log(uu·cc) − uu·cc, with log the natural logarithm. All symbols are positive reals.
-/

open Real

namespace CountingStatisticsOfAVoxelIn

/-- The detection variance Mx·cc·et·(1 − et) and the variance of the analyte content scaled by et² add up to et·cc·Mx·(1 − et·cc), the binomial variance for Mx sites that each give a count with probability et·cc. -/
theorem detection_plus_content_variance_eq_binomial_variance (Mx et cc : ℝ) (hMx : 0 < Mx) (het : 0 < et) (hcc : 0 < cc) :
    Mx * cc * et * (1 - et) + et ^ 2 * Mx * cc * (1 - cc) = et * cc * Mx * (1 - et * cc) := by
  ring

/-- The derivative of the two-cell Poisson log-likelihood with respect to the atomic fraction cc equals the total count k + j minus its mean (bb + uu)·cc, all divided by cc. -/
theorem two_cell_log_likelihood_deriv_eq_total_count_minus_mean_over_fraction (bb uu cc k j : ℝ) (hbb : 0 < bb) (huu : 0 < uu) (hcc : 0 < cc) (hk : 0 < k) (hj : 0 < j) :
    deriv (fun cc ↦ k * log (bb * cc) - bb * cc + j * log (uu * cc) - uu * cc) cc = (k + j - (bb + uu) * cc) / cc := by
  have hder : HasDerivAt (fun cc ↦ k * log (bb * cc) - bb * cc + j * log (uu * cc) - uu * cc) _ cc :=
    ((((((hasDerivAt_id' _).const_mul bb).log (by positivity)).const_mul k).fun_sub ((hasDerivAt_id' _).const_mul bb)).fun_add ((((hasDerivAt_id' _).const_mul uu).log (by positivity)).const_mul j)).fun_sub ((hasDerivAt_id' _).const_mul uu)
  rw [hder.deriv]
  field_simp
  ring

end CountingStatisticsOfAVoxelIn
